import Mathlib

/-!
# Reflux and feed pinch in binary distillation at constant relative volatility

A steady column with equilibrium stages separates a binary mixture. The relative volatility a > 1 and the molar flows within each section are constant. The feed and the reflux are saturated liquids, and the condenser is total.

All compositions are mole fractions of the light component: x in the liquid (in the theorem on the inverse curve, x is the vapour fraction), yeq in the vapour in equilibrium with that liquid, and f, d and b in feed, distillate and bottoms, with b < f < d. The reflux ratio r is the liquid flow above the feed divided by the distillate flow, and q is the distillate flow divided by the feed flow. rho is the reflux ratio at which the rectifying line meets the equilibrium curve at x. rhoF is its value at x = f, which is the minimum reflux ratio when positive.
-/

open Real

namespace RefluxAndFeedPinchInBinary

/-- The vapour fraction yeq = a·x/(1 + (a − 1)·x) and the liquid fraction x have the relative volatility a. -/
theorem equilibrium_vapour_has_relative_volatility (x a yeq : ℝ) (hx : 0 < x) (ha : 0 < a) (hne : 1 + (a - 1) * x ≠ 0)
    (hne1 : x / (1 - x) ≠ 0) (hne2 : 1 - yeq ≠ 0) (hne3 : 1 - x ≠ 0)
    (eyeq : yeq = a * x / (1 + (a - 1) * x)) :
    yeq / (1 - yeq) / (x / (1 - x)) = a := by
  subst eyeq
  grind

/-- For a vapour fraction x, the equilibrium curve evaluated at the liquid fraction x/(a − (a − 1)·x) gives back x. -/
theorem equilibrium_curve_of_inverse (x a : ℝ) (hx : 0 < x) (ha : 0 < a) (hne : 1 + (a - 1) * (x / (a - (a - 1) * x)) ≠ 0)
    (hne1 : a - (a - 1) * x ≠ 0) :
    a * (x / (a - (a - 1) * x)) / (1 + (a - 1) * (x / (a - (a - 1) * x))) = x := by
  grind

/-- The equilibrium vapour fraction exceeds the liquid fraction x by (a − 1)·x·(1 − x)/(1 + (a − 1)·x). -/
theorem equilibrium_curve_distance_from_diagonal (x a yeq : ℝ) (hx : 0 < x) (ha : 0 < a) (hne : 1 + (a - 1) * x ≠ 0)
    (eyeq : yeq = a * x / (1 + (a - 1) * x)) :
    yeq - x = (a - 1) * x * (1 - x) / (1 + (a - 1) * x) := by
  subst eyeq
  grind

/-- At the liquid fraction f of the feed, the stripping line and the rectifying line give the same vapour fraction. This holds for every positive reflux ratio r. -/
theorem operating_lines_meet_at_feed_composition (f d b r q : ℝ) (hf : 0 < f) (hd : 0 < d) (hb : 0 < b) (hr : 0 < r) (hne : d - b ≠ 0)
    (hne1 : (r + 1) * q ≠ 0) (eq : q = (f - b) / (d - b)) :
    ((1 + r * q) * f - (1 - q) * b) / ((r + 1) * q) = (r * f + d) / (r + 1) := by
  subst eq
  grind

/-- The pinch reflux ratio (d − yeq)/(yeq − x) equals (d/x − a·(1 − d)/(1 − x))/(a − 1). -/
theorem pinch_reflux_ratio_in_terms_of_composition (x d a rho yeq : ℝ) (hx : 0 < x) (hd : 0 < d) (ha : 0 < a) (hne : a - 1 ≠ 0)
    (hne1 : 1 - x ≠ 0) (hne2 : 1 + (a - 1) * x ≠ 0) (hne3 : yeq - x ≠ 0)
    (erho : rho = (d / x - a * (1 - d) / (1 - x)) / (a - 1))
    (eyeq : yeq = a * x / (1 + (a - 1) * x)) :
    (d - yeq) / (yeq - x) = rho := by
  subst eyeq erho
  grind

/-- The derivative of the pinch reflux ratio with respect to the liquid fraction x is −(d/x² + a·(1 − d)/(1 − x)²)/(a − 1). -/
theorem deriv_pinch_reflux_ratio (x d a : ℝ) (hx : 0 < x) (hd : 0 < d) (ha : 0 < a) (hne : a - 1 ≠ 0) (hne1 : 1 - x ≠ 0)
    (hne2 : (1 - x) ^ 2 ≠ 0) :
    deriv (fun x ↦ (d / x - a * (1 - d) / (1 - x)) / (a - 1)) x = (-(d / x ^ 2 + a * (1 - d) / (1 - x) ^ 2)) / (a - 1) := by
  have hder : HasDerivAt (fun x ↦ (d / x - a * (1 - d) / (1 - x)) / (a - 1)) _ x :=
    (((hasDerivAt_const _ d).fun_div (hasDerivAt_id' _) (by positivity)).fun_sub ((hasDerivAt_const _ (a * (1 - d))).fun_div ((hasDerivAt_id' _).const_sub 1) hne1)).div_const (a - 1)
  rw [hder.deriv]
  ring

/-- At the distillate composition, x = d, the expression for the pinch reflux ratio takes the value −1. -/
theorem pinch_reflux_ratio_at_distillate_composition (d a : ℝ) (hd : 0 < d) (ha : 0 < a) (hne : a - 1 ≠ 0) (hne1 : 1 - d ≠ 0) :
    (d / d - a * (1 - d) / (1 - d)) / (a - 1) = -1 := by
  field_simp
  ring

/-- The reflux ratio rhoF of the feed pinch is a term proportional to 1/(a − 1) minus the term (1 − d)/(1 − f), which does not depend on the relative volatility. -/
theorem feed_pinch_reflux_ratio_split (f d a rhoF : ℝ) (hf : 0 < f) (hd : 0 < d) (ha : 0 < a) (hne : a - 1 ≠ 0)
    (hne1 : 1 - f ≠ 0) (hne2 : f * (1 - f) * (a - 1) ≠ 0)
    (erhoF : rhoF = (d / f - a * (1 - d) / (1 - f)) / (a - 1)) :
    rhoF = (d - f) / (f * (1 - f) * (a - 1)) - (1 - d) / (1 - f) := by
  subst erhoF
  field_simp
  ring

/-- The reflux ratio rhoF of the feed pinch equals (1 − d)/(1 − f) · (a₀ − a)/(a − 1), where a₀ = d·(1 − f)/(f·(1 − d)). -/
theorem feed_pinch_reflux_ratio_factored (f d a rhoF : ℝ) (hf : 0 < f) (hd : 0 < d) (ha : 0 < a) (hne : a - 1 ≠ 0)
    (hne1 : 1 - f ≠ 0) (hne2 : f * (1 - d) ≠ 0)
    (erhoF : rhoF = (d / f - a * (1 - d) / (1 - f)) / (a - 1)) :
    rhoF = (1 - d) / (1 - f) * (d * (1 - f) / (f * (1 - d)) - a) / (a - 1) := by
  subst erhoF
  grind

end RefluxAndFeedPinchInBinary
